import Mathlib

/-!
# Vacancy loss in a columnar film with two sinks

A film of square columns on a rigid substrate loses a small site fraction c of vacancies, initially uniform, by diffusion with constant coefficient D. Column walls and top surface are perfect sinks; the bottom interface passes no vacancies. Each vacancy has an inward relaxation volume of v atomic volumes, and f is the share of vacancies that ends at the top. To first order in c, the stress-free strains divided by c are v/3 − (1 − f)/2 along each in-plane axis (averaged over the thickness) and v/3 − f along the thickness.

The time integral of the excess vacancy fraction is a series of sine modes across the column. For one mode, k is the root of the summed squares of its two in-plane wavenumbers, z the height above the bottom interface and H the column height. The mode's depth factor, divided by c/D, is (1 − cosh(kz)/cosh(kH))/k².
-/

open Real

namespace VacancyLossInAColumnarFilm

/-- The two in-plane strains and the thickness strain, each divided by c, add up to v − 1, whatever share f of the vacancies ends at the top surface. -/
theorem volume_strain_independent_of_top_share (v f : ℝ) (hv : 0 < v) (hf : 0 < f) :
    2 * (v / 3 - (1 - f) / 2) + (v / 3 - f) = v - 1 := by
  ring

/-- At the top surface z = H, the time-integrated outward flux belonging to the depth factor of one mode, divided by c, is tanh(kH)/k. -/
theorem outward_flux_at_top_of_depth_factor (k H : ℝ) (hk : 0 < k) (hH : 0 < H) :
    -deriv (fun z ↦ (1 - cosh (k * z) / cosh (k * H)) / k ^ 2) H = tanh (k * H) / k := by
  have hder : HasDerivAt (fun z ↦ (1 - cosh (k * z) / cosh (k * H)) / k ^ 2) _ H :=
    ((((hasDerivAt_id' _).const_mul k).cosh.div_const (cosh (k * H))).const_sub 1).div_const (k ^ 2)
  rw [hder.deriv]
  rw [Real.tanh_eq_sinh_div_cosh]
  field_simp

end VacancyLossInAColumnarFilm
